import Mathlib

/-!
# Induced voltage and sample resistance for a coil around precessing protons

A coil surrounds a sphere of salted water, of radius b and conductivity s, whose protons precess at angular frequency w after a 90° pulse; t is time. A coil current of amplitude cur produces a linearly oscillating field of amplitude B, taken as uniform over the sample and perpendicular to the static field.

Two results are taken as premises. By reciprocity, the magnetisation sends the flux u·cos(w·t) through the coil, where the flux amplitude u is B/cur times the equilibrium magnetisation times the sample volume. With conduction current alone, and the field of the eddy currents neglected, the coil current dissipates the mean power P = π·s·w²·B²·b⁵/15 in the sphere.

The induced voltage is minus the time derivative of the flux. The sample's series resistance R is defined by P = cur²·R/2.
-/

open Real

namespace InducedVoltageAndSampleResistanceFor

/-- Minus the time derivative of the flux u·cos(w·t), that is, the induced voltage, equals w·u·sin(w·t) for positive w, t and u. -/
theorem induced_voltage_of_cosine_flux (w t u : ℝ) (hw : 0 < w) (ht : 0 < t) (hu : 0 < u) :
    -deriv (fun t ↦ u * cos (w * t)) t = w * u * sin (w * t) := by
  have hder : HasDerivAt (fun t ↦ u * cos (w * t)) _ t :=
    ((hasDerivAt_id' _).const_mul w).cos.const_mul u
  rw [hder.deriv]
  ring

/-- With the mean dissipated power P = π·s·w²·B²·b⁵/15, the sample resistance 2P/cur² equals (2π·s·w²/15)·(B/cur)²·b⁵. -/
theorem sample_resistance_from_dissipated_power (s w B b cur : ℝ) (hs : 0 < s) (hw : 0 < w) (hB : 0 < B) (hb : 0 < b) (hcur : 0 < cur) :
    2 * (π * s * w ^ 2 * B ^ 2 * b ^ 5 / 15) / cur ^ 2 = 2 * π * s * w ^ 2 / 15 * (B / cur) ^ 2 * b ^ 5 := by
  ring

end InducedVoltageAndSampleResistanceFor
